import Mathlib

/-!
# Stockholder partition of an electron density: the information integrand and a Gaussian LiF model

An electron density is divided among nuclei by minimising a sum of integrals of φ(x, y) = x ln(x/y) − x + y. In the first theorem, x is an atom's density at a point and y is its spherical pro-atom (reference) density there.

The second theorem concerns a model LiF pair with Gaussian pro-atoms proportional to exp(−u·r_Li²) and exp(−(u + v)·r_F²), where r_Li and r_F are the distances to the nuclei. So u is the lithium exponent and v is the fluorine exponent minus the lithium exponent. Li lies at the origin and F on the z axis at the internuclear distance p. Here z is a point's coordinate along the axis and x is its distance from the axis, so r_Li² = x² + z² and r_F² = x² + (z − p)². The quantities x, y, u, v and p are assumed positive.
-/

open Real

namespace StockholderPartitionOfAnElectronDensity

/-- For positive densities, the derivative of φ(x, y) = x ln(x/y) − x + y with respect to the atomic density x, at fixed pro-atom density y, is ln(x/y). -/
theorem information_integrand_deriv_eq_log_ratio (x y : ℝ) (hx : 0 < x) (hy : 0 < y) :
    deriv (fun x ↦ x * log (x / y) - x + y) x = log (x / y) := by
  have hder : HasDerivAt (fun x ↦ x * log (x / y) - x + y) _ x :=
    (((hasDerivAt_id' _).fun_mul (((hasDerivAt_id' _).div_const y).log (by positivity))).fun_sub (hasDerivAt_id' _)).add_const y
  rw [hder.deriv]
  field_simp
  ring

/-- At a point off the axis, the difference (u + v)·r_F² − u·r_Li² equals v·s² − u(u + v)p²/v, where s is the distance from the point on the axis with coordinate (u + v)p/v. -/
theorem gaussian_exponent_difference_completed_square (x u v p z : ℝ) (hx : 0 < x) (hu : 0 < u) (hv : 0 < v) (hp : 0 < p) :
    (u + v) * (x ^ 2 + (z - p) ^ 2) - u * (x ^ 2 + z ^ 2) = v * (x ^ 2 + (z - (u + v) * p / v) ^ 2) - u * (u + v) * p ^ 2 / v := by
  field_simp
  ring

end StockholderPartitionOfAnElectronDensity
